import Mathlib

/-!
# Gate voltage and threshold shift of a MOSFET with a donor sheet

A p-type semiconductor under an oxide carries a thin sheet of donors within its depletion layer. All dopants are ionised, the depletion layer has a sharp edge at depth W, the charge of the channel electrons is neglected, and the density of interface traps is constant in energy.

With elementary charge q, permittivity ε of the semiconductor and acceptor density N_A, the symbols are:
- kk: q·N_A/ε
- gg: donor dose per area divided by N_A, a length
- bb: depth of the sheet below the interface
- uu: surface potential
- pp: oxide capacitance per area divided by ε
- jj: interface-trap capacitance per area divided by ε
- ww: depletion width without the sheet, at the same surface potential

The depletion width with the sheet is W = √(2·uu/kk + 2·gg·bb) = √(ww² + 2·gg·bb).
-/

open Real

namespace GateVoltageAndThresholdShiftOf

/-- With the donor sheet held fixed, the derivative of the gate voltage (counted from the flat-band voltage) with respect to the surface potential is 1 + (1/W + jj)/pp. -/
theorem deriv_gate_voltage_surface_potential (kk gg bb uu pp jj : ℝ) (hkk : 0 < kk) (hgg : 0 < gg) (hbb : 0 < bb) (huu : 0 < uu)
    (hpp : 0 < pp) (hjj : 0 < jj) :
    deriv (fun uu ↦ uu + (kk * (√(2 * uu / kk + 2 * gg * bb) - gg) + jj * uu) / pp) uu = 1 + (1 / √(2 * uu / kk + 2 * gg * bb) + jj) / pp := by
  have hder : HasDerivAt (fun uu ↦ uu + (kk * (√(2 * uu / kk + 2 * gg * bb) - gg) + jj * uu) / pp) _ uu :=
    (hasDerivAt_id' _).fun_add (((((((((hasDerivAt_id' _).const_mul 2).div_const kk).add_const (2 * gg * bb)).sqrt (by positivity)).sub_const gg).const_mul kk).fun_add ((hasDerivAt_id' _).const_mul jj)).div_const pp)
  rw [hder.deriv]
  field_simp

/-- The threshold shift at equal surface potential, in units of q·N_A divided by the oxide capacitance per area, is W − ww − gg. Its derivative with respect to gg, at fixed sheet depth and fixed ww, is −(1 − bb/W). -/
theorem deriv_threshold_shift_donor_dose (ww gg bb : ℝ) (hww : 0 < ww) (hgg : 0 < gg) (hbb : 0 < bb) :
    deriv (fun gg ↦ √(ww ^ 2 + 2 * gg * bb) - ww - gg) gg = -(1 - bb / √(ww ^ 2 + 2 * gg * bb)) := by
  have hder : HasDerivAt (fun gg ↦ √(ww ^ 2 + 2 * gg * bb) - ww - gg) _ gg :=
    ((((((hasDerivAt_id' _).const_mul 2).mul_const bb).const_add (ww ^ 2)).sqrt (by positivity)).sub_const ww).fun_sub (hasDerivAt_id' _)
  rw [hder.deriv]
  ring

end GateVoltageAndThresholdShiftOf
